import Mathlib

/-!
# Dopant concentration at a silicon–oxide interface: algebraic steps for an oxide of finite thickness

Semi-infinite silicon, uniformly doped to C_b, lies under an initially undoped oxide of thickness L, whose outer surface is sealed (σ = +1) or absorbing (σ = −1). The dopant obeys Fick's law, with diffusivities D in silicon and Dₒ in oxide. At the fixed interface the flux is continuous, and the silicon-side concentration C(0,t) is m times the oxide-side one.

The theorems use r1 = √(Dₒ/D)/m, rho1 = (1−r1)/(1+r1) and w = σ·exp(−2L√(p/Dₒ)), where p is the Laplace variable conjugate to time t.

An infinitely thick oxide gives C(0,t) = C_s = C_b/(1+r1), a drop Δ = r1·C_s below C_b. For finite L, the Laplace transform of C(0,t) is (C_b/p)/[1+r1(1−w)/(1+w)]. Inverting it gives an error-function series for the relative deviation ε = (C(0,t)−C_s)/Δ, with prefactor (1−rho1)/r1 and limit 2σ/[(1+r1)(1+σ·rho1)] as L/√(Dₒt) → 0. The theorems take these expressions as given and simplify them.
-/

open Real

namespace DopantConcentrationAtASiliconOxide

/-- For positive r1 and w (sealed outer surface) and nonzero denominators, the Laplace-transformed interface concentration in units of C_b/p, 1/[1 + r1(1 − w)/(1 + w)], equals (1 + w)/[(1 + r1)(1 + rho1·w)]. -/
theorem sealed_interface_transform_factored (r1 w rho1 : ℝ) (hr1 : 0 < r1) (hw : 0 < w) (hne : 1 + r1 * (1 - w) / (1 + w) ≠ 0)
    (hne1 : (1 + r1) * (1 + rho1 * w) ≠ 0) (erho1 : rho1 = (1 - r1) / (1 + r1)) :
    1 / (1 + r1 * (1 - w) / (1 + w)) = (1 + w) / ((1 + r1) * (1 + rho1 * w)) := by
  subst erho1
  field_simp
  ring

/-- For positive r1, the prefactor (1 − rho1)/r1 of the series for the relative deviation ε equals 2/(1 + r1). -/
theorem deviation_series_prefactor (r1 rho1 : ℝ) (hr1 : 0 < r1) (erho1 : rho1 = (1 - r1) / (1 + r1)) :
    (1 - rho1) / r1 = 2 / (1 + r1) := by
  subst erho1
  field_simp
  ring

/-- For a sealed outer surface, the thin-oxide expression for ε, 2/[(1 + r1)(1 + rho1)], equals 1. This value corresponds to an interface concentration equal to the bulk value C_b. -/
theorem sealed_thin_oxide_deviation_eq_one (r1 rho1 : ℝ) (hr1 : 0 < r1) (hne : (1 + r1) * (1 + rho1) ≠ 0)
    (erho1 : rho1 = (1 - r1) / (1 + r1)) :
    2 / ((1 + r1) * (1 + rho1)) = 1 := by
  subst erho1
  field_simp
  ring

/-- For an absorbing outer surface, the thin-oxide expression for ε, −2/[(1 + r1)(1 − rho1)], equals −1/r1. This value corresponds to zero interface concentration. -/
theorem absorbing_thin_oxide_deviation_eq_neg_inv_r (r1 rho1 : ℝ) (hr1 : 0 < r1) (hne : (1 + r1) * (1 - rho1) ≠ 0)
    (erho1 : rho1 = (1 - r1) / (1 + r1)) :
    (-2) / ((1 + r1) * (1 - rho1)) = (-1) / r1 := by
  subst erho1
  grind

end DopantConcentrationAtASiliconOxide
